import Mathlib

/-!
# Radical density and flux in the methyl-loss zone of a porous film

Radicals enter a porous organosilicate film at its mouth, x = 0, and diffuse inward through a zone that has lost its methyl groups. There they recombine by a first-order process with rate constant k. The zone ends at a front, held at depth s, where radicals react at once and their density is zero. The steady radical density at depth x, counted per volume of film, is then C · sinh((s − x)/q) / sinh(s/q). Here C is the radical density at the mouth, D is the diffusivity, and q = √(D/k) is the length set by diffusion and recombination. The flux per area of film, positive inward, is −D times the derivative of the density with respect to x.
-/

open Real

namespace RadicalDensityAndFluxInThe

/-- At the mouth of the film, the radical density given by the steady profile equals C. -/
theorem radical_density_at_mouth (s q C : ℝ) (hs : 0 < s) (hq : 0 < q) (hC : 0 < C) :
    C * sinh ((s - 0) / q) / sinh (s / q) = C := by
  field_simp
  ring

/-- For the steady profile, the radical flux at the front is D · C / (q · sinh(s/q)). -/
theorem radical_flux_at_front (s q D C : ℝ) (hs : 0 < s) (hq : 0 < q) (hD : 0 < D) (hC : 0 < C) :
    (-D) * deriv (fun x ↦ C * sinh ((s - x) / q) / sinh (s / q)) s = D * C / (q * sinh (s / q)) := by
  have hder : HasDerivAt (fun x ↦ C * sinh ((s - x) / q) / sinh (s / q)) _ s :=
    ((((hasDerivAt_id' _).const_sub s).div_const q).sinh.const_mul C).div_const (sinh (s / q))
  rw [hder.deriv]
  simp
  ring

/-- For the steady profile, the radical flux into the film at the mouth is D · C · cosh(s/q) / (q · sinh(s/q)). -/
theorem radical_flux_at_mouth (s q D C : ℝ) (hs : 0 < s) (hq : 0 < q) (hD : 0 < D) (hC : 0 < C) :
    (-D) * deriv (fun x ↦ C * sinh ((s - x) / q) / sinh (s / q)) 0 = D * C * cosh (s / q) / (q * sinh (s / q)) := by
  have hder : HasDerivAt (fun x ↦ C * sinh ((s - x) / q) / sinh (s / q)) _ 0 :=
    ((((hasDerivAt_id' _).const_sub s).div_const q).sinh.const_mul C).div_const (sinh (s / q))
  rw [hder.deriv]
  ring

end RadicalDensityAndFluxInThe
